import Mathlib

/-!
# Second harmonic from a reversible saturable contrast layer

A thin photochromic film on a resist receives an image of period p and intensity I = s·Iₛ(1 + m cos t), where Iₛ is the saturation intensity, s the mean intensity in units of Iₛ, and t = 2π·position/p. The modulation depth is written m = g/(1+g) with g > 0, so 0 < m < 1. With x = I/Iₛ and y the unbleached Napierian absorbance, the steady-state absorbance is y/(1+x). Neglecting reflection, the transmitted intensity in units of Iₛ is x·exp(−y/(1+x)).

To first order in y, truncating the transmitted intensity at x² gives a cos 2t amplitude equal to the untruncated one times q(a+q)²/4, where a = 1+s, b = sm and q = √(a²−b²). This ratio is taken as given. Images shown simultaneously are assumed to add in intensity.
-/

open Real

namespace SecondHarmonicFromAReversibleSaturable

/-- At fixed incident intensity x > 0, the derivative of the transmitted intensity x·exp(−y/(1+x)) with respect to the unbleached absorbance y, at y = 0, is −x/(1+x). -/
theorem transmitted_intensity_first_order_in_absorbance (x : ℝ) (hx : 0 < x) :
    deriv (fun y ↦ x * exp ((-y) / (1 + x))) 0 = (-x) / (1 + x) := by
  have hder : HasDerivAt (fun y ↦ x * exp ((-y) / (1 + x))) _ 0 :=
    ((hasDerivAt_id' _).fun_neg.div_const (1 + x)).exp.const_mul x
  rw [hder.deriv]
  simp
  ring

/-- The intensities of the image and of its copy shifted by half a period add to 2s, in units of Iₛ, at every phase t > 0. -/
theorem half_period_shifted_images_sum_to_uniform_intensity (s g t m : ℝ) (hs : 0 < s) (hg : 0 < g) (ht : 0 < t) (em : m = g / (1 + g)) :
    s * (1 + m * cos t) + s * (1 + m * cos (t + π)) = 2 * s := by
  subst em
  simp
  ring

/-- The expression q(a+q)²/4 for the ratio of the truncated to the untruncated second-harmonic amplitude equals 1 when evaluated at s = 0. -/
theorem amplitude_ratio_expression_eq_one_at_zero_intensity (g : ℝ) (hg : 0 < g) :
    √((1 + 0) ^ 2 - (0 * (g / (1 + g))) ^ 2) * (1 + 0 + √((1 + 0) ^ 2 - (0 * (g / (1 + g))) ^ 2)) ^ 2 / 4 = 1 := by
  norm_num

end SecondHarmonicFromAReversibleSaturable
